import Mathlib

/-!
# Derivatives of the counting function in the D3 coordination number

In the D3 dispersion scheme the C₆ coefficients depend on the atoms' coordination numbers, so the forces involve derivatives of these numbers. An atom's coordination number is defined as the sum, over the other atoms, of the counting function f(r) = 1/(1 + exp(−k₁(r₀/r − 1))). Here r is the interatomic distance, r₀ is 4/3 of the sum of the two covalent radii, and k₁ sets the steepness (16 in D3).

In the theorems, x is the distance r, k is k₁, and D is the length r₀, all assumed positive; fs is the value of f at distance x. The variable ee is the ratio r₀/r, so ee = 0 corresponds to infinite separation, where f takes the value f∞ = 1/(1 + exp k).
-/

open Real

namespace DerivativesOfTheCountingFunctionIn

/-- The derivative of the counting function with respect to the interatomic distance x is −k·D·fs·(1 − fs)/x², where fs is the function's value at x. -/
theorem counting_function_deriv_distance (x k D fs : ℝ) (hx : 0 < x) (hk : 0 < k) (hD : 0 < D)
    (efs : fs = 1 / (1 + exp ((-k) * (D / x - 1)))) :
    deriv (fun x ↦ 1 / (1 + exp ((-k) * (D / x - 1)))) x = (-k) * D * fs * (1 - fs) / x ^ 2 := by
  subst efs
  have hder : HasDerivAt (fun x ↦ 1 / (1 + exp ((-k) * (D / x - 1)))) _ x :=
    (hasDerivAt_const _ 1).fun_div (((((hasDerivAt_const _ D).fun_div (hasDerivAt_id' _) (by positivity)).sub_const 1).const_mul (-k)).exp.const_add 1) (by positivity)
  rw [hder.deriv]
  field_simp
  ring

/-- The derivative of the counting function with respect to the scaled inverse distance ee = r₀/r, taken at ee = 0, is k·f∞·(1 − f∞), with f∞ = 1/(1 + exp k). -/
theorem counting_function_deriv_inverse_distance_at_infinite_separation (k : ℝ) (hk : 0 < k) :
    deriv (fun ee ↦ 1 / (1 + exp ((-k) * (ee - 1)))) 0 = k * (1 / (1 + exp k)) * (1 - 1 / (1 + exp k)) := by
  have hder : HasDerivAt (fun ee ↦ 1 / (1 + exp ((-k) * (ee - 1)))) _ 0 :=
    (hasDerivAt_const _ 1).fun_div ((((hasDerivAt_id' _).sub_const 1).const_mul (-k)).exp.const_add 1) (by positivity)
  rw [hder.deriv]
  field_simp
  ring

end DerivativesOfTheCountingFunctionIn
